import Mathlib

/-!
# Threshold voltage of a grain-boundary-limited cell with a barrier inversely proportional to the gate voltage

The current of a charge-trap memory string is limited by one grain boundary in its polysilicon channel: I = I₀·exp(−E_b/kT). The stored charge is fixed, the barrier height E_b depends on the gate voltage V_g alone, and the prefactor I₀ is constant. At the threshold voltage V_th the current equals a sensing current I_c < I₀, so E_b(V_th) = kTL with L = ln(I₀/I_c). The gate control is s = −dE_b/dV_g.

The theorems treat the example barrier E_b = A/V_g. Their symbols, all positive, are As for the constant A, ks for Boltzmann's constant k, Ts for the temperature T and Ls for L. For this barrier the threshold voltage is As/(ks·Ts·Ls), and the gate control at threshold, s = A/V_th², is As/(As/(ks·Ts·Ls))². Both expressions are inserted directly in the statements.
-/

open Real

namespace ThresholdVoltageOfAGrainBoundary

/-- For the barrier E_b = A/V_g, the derivative of the threshold voltage V_th = A/(kTL) with respect to T at fixed L equals −kL/s, where s = A/V_th² is the gate control at threshold. -/
theorem threshold_temperature_derivative_for_inverse_barrier (As ks Ts Ls : ℝ) (hAs : 0 < As) (hks : 0 < ks) (hTs : 0 < Ts) (hLs : 0 < Ls) :
    deriv (fun Ts ↦ As / (ks * Ts * Ls)) Ts = (-ks) * Ls / (As / (As / (ks * Ts * Ls)) ^ 2) := by
  have hder : HasDerivAt (fun Ts ↦ As / (ks * Ts * Ls)) _ Ts :=
    (hasDerivAt_const _ As).fun_div (((hasDerivAt_id' _).const_mul ks).mul_const Ls) (by positivity)
  rw [hder.deriv]
  field_simp
  ring

/-- For the barrier E_b = A/V_g, the derivative of the threshold voltage V_th = A/(kTL) with respect to L = ln(I₀/I_c) at fixed T equals −kT/s, where s = A/V_th² is the gate control at threshold. -/
theorem threshold_log_current_ratio_derivative_for_inverse_barrier (As ks Ts Ls : ℝ) (hAs : 0 < As) (hks : 0 < ks) (hTs : 0 < Ts) (hLs : 0 < Ls) :
    deriv (fun Ls ↦ As / (ks * Ts * Ls)) Ls = (-ks) * Ts / (As / (As / (ks * Ts * Ls)) ^ 2) := by
  have hder : HasDerivAt (fun Ls ↦ As / (ks * Ts * Ls)) _ Ls :=
    (hasDerivAt_const _ As).fun_div ((hasDerivAt_id' _).const_mul (ks * Ts)) (by positivity)
  rw [hder.deriv]
  field_simp
  ring

end ThresholdVoltageOfAGrainBoundary
